import Mathlib

/-!
# Primary Ag₃Sn in an undercooled solder ball: derivatives of its mass fraction

A Sn-Ag-Cu solder ball exchanges no matter with its surroundings. Ag₃Sn of fixed composition grows from its uniform liquid before tin nucleates; silver-free Cu₆Sn₅ may form too. All contents are mass fractions: ca is the silver content of the alloy, cc that of the remaining liquid, cq that of Ag₃Sn, and gg is the mass fraction of Cu₆Sn₅ in the ball. The silver balance gives the Ag₃Sn mass fraction (ca − (1 − gg)·cc)/(cq − cc).

Without Cu₆Sn₅ and with a linear Ag₃Sn liquidus, the largest Ag₃Sn fraction before tin nucleates is (ka + kb·x)/(kc + kb·x). Here x is the undercooling below the eutectic temperature at which tin nucleates, kb the slope of the liquidus silver content against temperature, ka the silver content of the alloy minus that of the eutectic liquid, and kc the silver content of Ag₃Sn minus that of the eutectic liquid.
-/

open Real

namespace PrimaryAgSnInAnUndercooled

/-- With Ag₃Sn as the only solid, the derivative of its mass fraction with respect to the silver content of the liquid is −(cq − ca)/(cq − cc)². -/
theorem deriv_ag3sn_fraction_wrt_liquid_silver (ca cc cq : ℝ) (hca : 0 < ca) (hcc : 0 < cc) (hcq : 0 < cq) (hne : cq - cc ≠ 0)
    (hne1 : (cq - cc) ^ 2 ≠ 0) :
    deriv (fun cc ↦ (ca - cc) / (cq - cc)) cc = (-(cq - ca)) / (cq - cc) ^ 2 := by
  have hder : HasDerivAt (fun cc ↦ (ca - cc) / (cq - cc)) _ cc :=
    ((hasDerivAt_id' _).const_sub ca).fun_div ((hasDerivAt_id' _).const_sub cq) hne
  rw [hder.deriv]
  ring

/-- The derivative of the largest Ag₃Sn fraction with respect to the undercooling is kb·(kc − ka)/(kc + kb·x)². -/
theorem deriv_max_ag3sn_fraction_wrt_undercooling (x ka kb kc : ℝ) (hx : 0 < x) (hka : 0 < ka) (hkb : 0 < kb) (hkc : 0 < kc) :
    deriv (fun x ↦ (ka + kb * x) / (kc + kb * x)) x = kb * (kc - ka) / (kc + kb * x) ^ 2 := by
  have hder : HasDerivAt (fun x ↦ (ka + kb * x) / (kc + kb * x)) _ x :=
    (((hasDerivAt_id' _).const_mul kb).const_add ka).fun_div (((hasDerivAt_id' _).const_mul kb).const_add kc) (by positivity)
  rw [hder.deriv]
  ring

/-- At fixed silver content of the liquid, the derivative of the Ag₃Sn fraction with respect to the Cu₆Sn₅ fraction is cc/(cq − cc). -/
theorem deriv_ag3sn_fraction_wrt_cu6sn5_fraction (ca cc cq gg : ℝ) (hca : 0 < ca) (hcc : 0 < cc) (hcq : 0 < cq) (hgg : 0 < gg)
    (hne : cq - cc ≠ 0) :
    deriv (fun gg ↦ (ca - (1 - gg) * cc) / (cq - cc)) gg = cc / (cq - cc) := by
  have hder : HasDerivAt (fun gg ↦ (ca - (1 - gg) * cc) / (cq - cc)) _ gg :=
    ((((hasDerivAt_id' _).const_sub 1).mul_const cc).const_sub ca).div_const (cq - cc)
  rw [hder.deriv]
  ring

/-- At a fixed Cu₆Sn₅ fraction, the derivative of the Ag₃Sn fraction with respect to the silver content of the liquid is −((1 − gg)·cq − ca)/(cq − cc)². -/
theorem deriv_ag3sn_fraction_wrt_liquid_silver_with_cu6sn5 (ca cc cq gg : ℝ) (hca : 0 < ca) (hcc : 0 < cc) (hcq : 0 < cq) (hgg : 0 < gg)
    (hne : cq - cc ≠ 0) (hne1 : (cq - cc) ^ 2 ≠ 0) :
    deriv (fun cc ↦ (ca - (1 - gg) * cc) / (cq - cc)) cc = (-((1 - gg) * cq - ca)) / (cq - cc) ^ 2 := by
  have hder : HasDerivAt (fun cc ↦ (ca - (1 - gg) * cc) / (cq - cc)) _ cc :=
    (((hasDerivAt_id' _).const_mul (1 - gg)).const_sub ca).fun_div ((hasDerivAt_id' _).const_sub cq) hne
  rw [hder.deriv]
  ring

end PrimaryAgSnInAnUndercooled
